import Mathlib

/-!
# Field scaling and ionization slope in capacitive discharges

A capacitive discharge is compared with a scaled one in which all lengths and times are multiplied by k and the electric field is divided by k. Position x and time t in the scaled discharge correspond to x/k and t/k in the original. The field is a sample one: in dimensionless form, the original field is position times the cosine of time, so the scaled field is (x/k)·cos(t/k)/k.

The electrons are Maxwellian with temperature T in energy units. The model ionization coefficient is exp(−w/T), where w is a constant energy and the constant prefactor is set to 1. The ambipolar diffusion coefficient is proportional to T, so the balance of ionization and diffusion depends on temperature through exp(−w/T)/T.
-/

open Real

namespace FieldScalingAndIonizationSlopeIn

/-- For the sample field, the position derivative of the scaled field at x and t equals that of the original field at x/k and t/k, divided by k². -/
theorem scaled_sample_field_gradient (x t k : ℝ) (hx : 0 < x) (ht : 0 < t) (hk : 0 < k) :
    deriv (fun x ↦ x / k * cos (t / k) / k) x = deriv (fun x ↦ x * cos (t / k)) (x / k) / k ^ 2 := by
  have hder1 : HasDerivAt (fun x ↦ x / k * cos (t / k) / k) _ x :=
    (((hasDerivAt_id' _).div_const k).mul_const (cos (t / k))).div_const k
  have hder2 : HasDerivAt (fun x ↦ x * cos (t / k)) _ (x / k) :=
    (hasDerivAt_id' _).mul_const (cos (t / k))
  rw [hder1.deriv, hder2.deriv]
  ring

/-- The logarithmic slope of the ionization coefficient divided by the electron temperature, taken with respect to that temperature, is w/T − 1. -/
theorem log_slope_of_ionization_coefficient_over_temperature (T w : ℝ) (hT : 0 < T) (hw : 0 < w) :
    T * deriv (fun T ↦ log (exp ((-w) / T) / T)) T = w / T - 1 := by
  have hder : HasDerivAt (fun T ↦ log (exp ((-w) / T) / T)) _ T :=
    (((hasDerivAt_const _ (-w)).fun_div (hasDerivAt_id' _) (by positivity)).exp.fun_div (hasDerivAt_id' _) (by positivity)).log (by positivity)
  rw [hder.deriv]
  field_simp
  ring

end FieldScalingAndIonizationSlopeIn
